import Mathlib

/-!
# Charge balance of a compensated double donor

A homogeneous, neutral semiconductor in thermal equilibrium contains Ns independent double donors and As singly negative acceptors per unit volume. Holes are neglected, and the conduction electrons, of concentration n, are nondegenerate. Each donor is neutral, singly positive or doubly positive, with 1, 2 and 1 states respectively; the fractions of donors in these charge states are f0s, f1s and f2s. Their common denominator is Zs = n² + k1·n + k1·k2, and qs is the mean charge number per donor.

The mass-action constants are k1 = 2·N_c·exp(−E₁/(k_B·T)) for the first ionisation and k2 = (N_c/2)·exp(−E₂/(k_B·T)) for the second. Here E₁ and E₂ are the energies for lifting the first and the second electron to the conduction band edge, N_c is the effective density of states of the conduction band, k_B is the Boltzmann constant and T is the temperature.
-/

open Real

namespace ChargeBalanceOfACompensatedDouble

/-- The mean charge number of a donor equals one plus the fraction of doubly positive donors minus the fraction of neutral donors. -/
theorem mean_charge_eq_one_add_doubly_ionised_sub_neutral (n k1 k2 Zs f0s f2s f1s qs : ℝ) (hn : 0 < n) (hk1 : 0 < k1) (hk2 : 0 < k2)
    (eZs : Zs = n ^ 2 + k1 * n + k1 * k2) (ef0s : f0s = n ^ 2 / Zs)
    (ef2s : f2s = k1 * k2 / Zs) (ef1s : f1s = k1 * n / Zs) (eqs : qs = f1s + 2 * f2s) :
    qs = 1 + f2s - f0s := by
  subst eqs ef1s ef2s ef0s eZs
  field_simp
  ring

/-- The derivative of the mean charge number with respect to k2 at fixed n and k1, multiplied by k2, equals (2 − qs)·f2s. -/
theorem mean_charge_log_derivative_second_constant (n k1 k2 Zs f2s f1s qs : ℝ) (hn : 0 < n) (hk1 : 0 < k1) (hk2 : 0 < k2)
    (eZs : Zs = n ^ 2 + k1 * n + k1 * k2) (ef2s : f2s = k1 * k2 / Zs)
    (ef1s : f1s = k1 * n / Zs) (eqs : qs = f1s + 2 * f2s) :
    k2 * deriv (fun k2 ↦ k1 * n / (n ^ 2 + k1 * n + k1 * k2) + 2 * (k1 * k2 / (n ^ 2 + k1 * n + k1 * k2))) k2 = (2 - qs) * f2s := by
  subst eqs ef1s ef2s eZs
  have hder : HasDerivAt (fun k2 ↦ k1 * n / (n ^ 2 + k1 * n + k1 * k2) + 2 * (k1 * k2 / (n ^ 2 + k1 * n + k1 * k2))) _ k2 :=
    ((hasDerivAt_const _ (k1 * n)).fun_div (((hasDerivAt_id' _).const_mul k1).const_add (n ^ 2 + k1 * n)) (by positivity)).fun_add ((((hasDerivAt_id' _).const_mul k1).fun_div (((hasDerivAt_id' _).const_mul k1).const_add (n ^ 2 + k1 * n)) (by positivity)).const_mul 2)
  rw [hder.deriv]
  field_simp
  ring

/-- If the electron concentration has the low-temperature form k1·(Ns − As)/As, then k1 divided by the sum of k1 and this concentration equals the number of acceptors per donor, As/Ns. -/
theorem compensation_ratio_from_first_ionisation_limit (k1 Ns As : ℝ) (hk1 : 0 < k1) (hNs : 0 < Ns) (hAs : 0 < As)
    (hne : k1 + k1 * (Ns - As) / As ≠ 0) :
    k1 / (k1 + k1 * (Ns - As) / As) = As / Ns := by
  grind

/-- If the electron concentration has the low-temperature form k2·(2·Ns − As)/(As − Ns), then this concentration plus 2·k2, divided by this concentration plus k2, equals the number of acceptors per donor, As/Ns. -/
theorem compensation_ratio_from_second_ionisation_limit (k2 Ns As : ℝ) (hk2 : 0 < k2) (hNs : 0 < Ns) (hAs : 0 < As)
    (hne : k2 * (2 * Ns - As) / (As - Ns) + k2 ≠ 0) (hne1 : As - Ns ≠ 0) :
    (k2 * (2 * Ns - As) / (As - Ns) + 2 * k2) / (k2 * (2 * Ns - As) / (As - Ns) + k2) = As / Ns := by
  grind

/-- For equal acceptor and donor concentrations, the negative minus the positive charge density, in units of the elementary charge and multiplied by Zs, equals the cubic expression n²·(k1 + Ns + n) − k1·k2·(Ns − n). -/
theorem charge_imbalance_equal_concentrations_as_cubic (n k1 k2 Ns Zs f1s f2s qs : ℝ) (hn : 0 < n) (hk1 : 0 < k1) (hk2 : 0 < k2) (hNs : 0 < Ns)
    (eZs : Zs = n ^ 2 + k1 * n + k1 * k2) (ef1s : f1s = k1 * n / Zs)
    (ef2s : f2s = k1 * k2 / Zs) (eqs : qs = f1s + 2 * f2s) :
    (n + Ns - Ns * qs) * Zs = n ^ 2 * (k1 + Ns + n) - k1 * k2 * (Ns - n) := by
  subst eqs ef2s ef1s eZs
  field_simp
  ring

end ChargeBalanceOfACompensatedDouble
